import Mathlib

/-!
# Lorentz factor and polarisability of a tetragonal lattice from permittivities

Identical, isotropically polarisable points of polarisability α and number density N form a simple tetragonal lattice with edges a, a, c. Along each principal axis i the static local field is E_i + L_i P_i/ε₀, with Lorentz factors satisfying 2L_x + L_z = 1. Hence 1/χ_i = 1/A − L_i, where χ_i is the relative permittivity minus 1 and A = Nα/ε₀.

The symbol q is L_z, the factor along the tetragonal axis, so L_x = (1 − q)/2. X and Z are χ_x and χ_z; for the cubic crystal, where L = 1/3, X is its single susceptibility χ_c. In the sum over lattice planes that gives L_z, each term has the form y/(e^y − 1) with y = 2π(c/a)√(h² + k²), for integers h, k not both zero.
-/

open Real

namespace LorentzFactorAndPolarisabilityOfA

/-- For y > 0, the derivative of the plane-sum term y/(e^y − 1) with respect to y is (e^y − 1 − y e^y)/(e^y − 1)². -/
theorem deriv_plane_sum_term (y : ℝ) (hy : 0 < y) (hne : exp y - 1 ≠ 0) (hne1 : (exp y - 1) ^ 2 ≠ 0) :
    deriv (fun y ↦ y / (exp y - 1)) y = (exp y - 1 - y * exp y) / (exp y - 1) ^ 2 := by
  have hder : HasDerivAt (fun y ↦ y / (exp y - 1)) _ y :=
    (hasDerivAt_id' _).fun_div ((hasDerivAt_id' _).exp.sub_const 1) hne
  rw [hder.deriv]
  ring

/-- With 1/χ_x = 1/A − (1 − q)/2 and 1/χ_z = 1/A − q, the expression 1/3 + (2/3)(1/χ_x − 1/χ_z) equals the axial Lorentz factor q. -/
theorem lorentz_factor_from_inverse_susceptibilities (A q : ℝ) (hA : 0 < A) (hq : 0 < q) :
    1 / 3 + 2 / 3 * (1 / A - (1 - q) / 2 - (1 / A - q)) = q := by
  ring

/-- With the same inverse susceptibilities, 3/(1 + 1/χ_z + 2/χ_x) equals A = Nα/ε₀, provided the denominator is not zero. -/
theorem reduced_polarisability_from_inverse_susceptibilities (A q : ℝ) (hA : 0 < A) (hq : 0 < q)
    (hne : 1 + (1 / A - q) + 2 * (1 / A - (1 - q) / 2) ≠ 0) :
    3 / (1 + (1 / A - q) + 2 * (1 / A - (1 - q) / 2)) = A := by
  field_simp
  ring

/-- At fixed χ_z, the derivative of 1/3 + (2/3)(1/χ_x − 1/χ_z) with respect to the in-plane susceptibility χ_x is −2/(3χ_x²). -/
theorem deriv_lorentz_factor_wrt_in_plane_susceptibility (X Z : ℝ) (hX : 0 < X) (hZ : 0 < Z) :
    deriv (fun X ↦ 1 / 3 + 2 / 3 * (1 / X - 1 / Z)) X = (-2) / (3 * X ^ 2) := by
  have hder : HasDerivAt (fun X ↦ 1 / 3 + 2 / 3 * (1 / X - 1 / Z)) _ X :=
    ((((hasDerivAt_const _ 1).fun_div (hasDerivAt_id' _) (by positivity)).sub_const (1 / Z)).const_mul (2 / 3)).const_add (1 / 3)
  rw [hder.deriv]
  ring

/-- For the cubic crystal, the derivative of the logarithm of the Clausius–Mossotti factor χ_c/(χ_c + 3) with respect to χ_c is 3/(χ_c(χ_c + 3)). -/
theorem deriv_log_clausius_mossotti_factor (X : ℝ) (hX : 0 < X) :
    deriv (fun X ↦ log (X / (X + 3))) X = 3 / (X * (X + 3)) := by
  have hder : HasDerivAt (fun X ↦ log (X / (X + 3))) _ X :=
    ((hasDerivAt_id' _).fun_div ((hasDerivAt_id' _).add_const 3) (by positivity)).log (by positivity)
  rw [hder.deriv]
  field_simp
  ring

end LorentzFactorAndPolarisabilityOfA
